import Mathlib

/-!
# Cubic Rashba splitting of heavy holes: energy denominators and Fermi radii

A thin film with hard walls and thickness L holds heavy and light holes in an electric field F along its normal. The field splits the topmost heavy-hole subband into two branches with hole energies ħ²k²/2m* ± βFk³, where k is the in-plane wave number, m* the effective mass and β the splitting coefficient.

At zero field and k = 0, heavy-hole level q has energy a1·q² and light-hole level q has energy a2·q², in units of ħ²π²/(2m₀L²) with m₀ the free-electron mass. Here a1 = γ₁ − 2γ₂ and a2 = γ₁ + 2γ₂, with Luttinger parameters γ₁ and γ₂. The subband number q enters as a positive real number.

k1 and k2 are the Fermi radii of the lower and upper branch, and b12 is 2m*βF/ħ².
-/

open Real

namespace CubicRashbaSplittingOfHeavyHoles

/-- The three energy-denominator terms from the first-order effect of the field add up to 1 divided by the product of a1 and the gap between the first heavy-hole level and light-hole level q. -/
theorem sum_of_field_correction_denominators (a1 a2 q : ℝ) (ha1 : 0 < a1) (ha2 : 0 < a2) (hq : 0 < q)
    (hne : (a2 * q ^ 2 - a1) * a1 * (q ^ 2 - 1) ≠ 0)
    (hne1 : a1 * (q ^ 2 - 1) * (a2 - a1) ≠ 0) (hne2 : (a2 * q ^ 2 - a1) * (a2 - a1) ≠ 0)
    (hne3 : a1 * (a2 * q ^ 2 - a1) ≠ 0) :
    (-1) / ((a2 * q ^ 2 - a1) * a1 * (q ^ 2 - 1)) + 1 / (a1 * (q ^ 2 - 1) * (a2 - a1)) - 1 / ((a2 * q ^ 2 - a1) * (a2 - a1)) = 1 / (a1 * (a2 * q ^ 2 - a1)) := by
  grind

/-- If b12 equals (k1² − k2²)/(k1³ + k2³), the lower branch at k1 and the upper branch at k2 have the same energy, here divided by ħ²/2m*. -/
theorem branch_energies_equal_at_fermi_radii (k1 k2 b12 : ℝ) (hk1 : 0 < k1) (hk2 : 0 < k2)
    (eb12 : b12 = (k1 ^ 2 - k2 ^ 2) / (k1 ^ 3 + k2 ^ 3)) :
    k1 ^ 2 - b12 * k1 ^ 3 = k2 ^ 2 + b12 * k2 ^ 3 := by
  subst eb12
  field_simp
  ring

end CubicRashbaSplittingOfHeavyHoles
